import Mathlib

/-!
# Competing HCl and H₂ desorption from Si(100)

A Si(100) surface carries hydrogen and chlorine with coverages h and c (atoms per surface silicon atom), whose starting values are hA and cA. The layer is assumed to stay randomly mixed and to lose atoms only by desorption of HCl, at the event rate k1·h·c, and of H₂, at the event rate k2·h². The rate constants k1 and k2 are positive and fixed, and a = 2·k2/k1. With tv the time, the balance equations are dh/dtv = −k1·h·c − 2·k2·h² and dc/dtv = −k1·h·c. In the dimensionless variable sv, defined as k1 times the time integral of h from zero to tv, they become dh/dsv = −c − a·h and dc/dsv = −c. Then c = cA·exp(−sv) and h = exp(−a·sv)·(hA − cA·G), where G is the integral of exp(−(1 − a)·σ) over σ from 0 to sv. The theorems verify differentiation steps in this model.
-/

open Real

namespace CompetingHclAndHDesorptionFrom

/-- The derivative of 1/h with respect to h, multiplied by the hydrogen balance −k1·h·c − 2·k2·h², equals k1·c/h + 2·k2. This is the chain-rule expression for the rate of change of 1/h in time. -/
theorem reciprocal_hydrogen_coverage_rate (h c k1 k2 : ℝ) (hh : 0 < h) (hc : 0 < c) (hk1 : 0 < k1) (hk2 : 0 < k2) :
    deriv (fun h ↦ 1 / h) h * ((-k1) * h * c - 2 * k2 * h ^ 2) = k1 * c / h + 2 * k2 := by
  have hder : HasDerivAt (fun h ↦ 1 / h) _ h :=
    (hasDerivAt_const _ 1).fun_div (hasDerivAt_id' _) (by positivity)
  rw [hder.deriv]
  field_simp
  ring

/-- At positive times, the time derivative of hA/(1 + 2·k2·hA·tv) is −2·k2 times its square, so this function obeys the hydrogen balance with H₂ desorption alone. -/
theorem second_order_decay_solves_pure_h2_desorption (k2 hA tv : ℝ) (hk2 : 0 < k2) (hhA : 0 < hA) (htv : 0 < tv) :
    deriv (fun tv ↦ hA / (1 + 2 * k2 * hA * tv)) tv = (-2) * k2 * (hA / (1 + 2 * k2 * hA * tv)) ^ 2 := by
  have hder : HasDerivAt (fun tv ↦ hA / (1 + 2 * k2 * hA * tv)) _ tv :=
    (hasDerivAt_const _ hA).fun_div (((hasDerivAt_id' _).const_mul (2 * k2 * hA)).const_add 1) (by positivity)
  rw [hder.deriv]
  field_simp
  ring

/-- For positive sv, the function h = exp(−sv)·(hA − cA·sv) satisfies dh/dsv = −cA·exp(−sv) − h. This is the hydrogen balance for a = 1 with the chlorine coverage c = cA·exp(−sv). -/
theorem hydrogen_coverage_solves_balance_at_unit_ratio (sv hA cA : ℝ) (hsv : 0 < sv) (hhA : 0 < hA) (hcA : 0 < cA) :
    deriv (fun sv ↦ exp (-sv) * (hA - cA * sv)) sv = (-cA) * exp (-sv) - exp (-sv) * (hA - cA * sv) := by
  have hder : HasDerivAt (fun sv ↦ exp (-sv) * (hA - cA * sv)) _ sv :=
    (hasDerivAt_id' _).fun_neg.exp.fun_mul (((hasDerivAt_id' _).const_mul cA).const_sub hA)
  rw [hder.deriv]
  ring

/-- The rate of change of the composition h/c with sv, formed by the chain rule from dh/dsv = −c − a·h and dc/dsv = −c, equals −1 + (1 − a)·h/c. -/
theorem hydrogen_to_chlorine_ratio_rate (h c a : ℝ) (hh : 0 < h) (hc : 0 < c) (ha : 0 < a) :
    deriv (fun h ↦ h / c) h * ((-c) - a * h) + deriv (fun c ↦ h / c) c * (-c) = (-1) + (1 - a) * h / c := by
  have hder1 : HasDerivAt (fun h ↦ h / c) _ h :=
    (hasDerivAt_id' _).div_const c
  have hder2 : HasDerivAt (fun c ↦ h / c) _ c :=
    (hasDerivAt_const _ h).fun_div (hasDerivAt_id' _) (by positivity)
  rw [hder1.deriv, hder2.deriv]
  field_simp
  ring

end CompetingHclAndHDesorptionFrom
